import Mathlib

/-!
# Core polarisation: configuration mixing in a Ca 4s² model and ⟨r⁻⁴⟩ of a Rydberg electron

Valence electrons polarise a closed-shell core of polarisability α; atomic units are used. In a two-electron model of calcium restricted to 4s and 4p orbitals, the lower ¹S state is cos θ |4s²⟩ − sin θ |4p²⟩, with mixing angle θ = arctan(2k/g)/2. Here k is the off-diagonal Hamiltonian element coupling the two configurations, and g is their gap, the diagonal energy of 4p² minus that of 4s². Both depend on the core polarisation.

A single Rydberg electron occupies a hydrogenic orbital with principal quantum number n and angular momentum l around a core of charge zz. Without a cut-off radius and for l ≥ 1, its first-order polarisation shift is −(α/2)⟨r⁻⁴⟩, where r is its distance from the nucleus. Taken as given are the moments ⟨r⁻²⟩ = zz²/[n³(l+1/2)] and ⟨r⁻³⟩ = zz³/[n³l(l+1/2)(l+1)], and Kramers' relation 2(l−1/2)(l+3/2)⟨r⁻⁴⟩ = 3·zz·⟨r⁻³⟩ − (zz²/n²)⟨r⁻²⟩.
-/

open Real

namespace CorePolarisationConfigurationMixingInA

/-- For positive coupling k and gap g, the derivative of the mixing angle θ = arctan(2k/g)/2 with respect to k at fixed g is g/(g² + 4k²). -/
theorem mixing_angle_deriv_wrt_coupling (k g : ℝ) (hk : 0 < k) (hg : 0 < g) :
    deriv (fun k ↦ arctan (2 * k / g) / 2) k = g / (g ^ 2 + 4 * k ^ 2) := by
  have hder : HasDerivAt (fun k ↦ arctan (2 * k / g) / 2) _ k :=
    (((hasDerivAt_id' _).const_mul 2).div_const g).arctan.div_const 2
  rw [hder.deriv]
  field_simp
  ring

/-- For positive coupling k and gap g, the derivative of the mixing angle θ = arctan(2k/g)/2 with respect to g at fixed k is −k/(g² + 4k²). -/
theorem mixing_angle_deriv_wrt_gap (k g : ℝ) (hk : 0 < k) (hg : 0 < g) :
    deriv (fun g ↦ arctan (2 * k / g) / 2) g = (-k) / (g ^ 2 + 4 * k ^ 2) := by
  have hder : HasDerivAt (fun g ↦ arctan (2 * k / g) / 2) _ g :=
    ((hasDerivAt_const _ (2 * k)).fun_div (hasDerivAt_id' _) (by positivity)).arctan.div_const 2
  rw [hder.deriv]
  field_simp
  ring

/-- For positive zz, n and l and nonzero denominators, the expression for ⟨r⁻⁴⟩ obtained by inserting the hydrogenic moments ⟨r⁻²⟩ and ⟨r⁻³⟩ into Kramers' relation equals zz⁴[3n² − l(l+1)] / [2n⁵(l−1/2)l(l+1/2)(l+1)(l+3/2)]. -/
theorem kramers_expression_for_inverse_fourth_moment_closed_form (zz n l : ℝ) (hzz : 0 < zz) (hn : 0 < n) (hl : 0 < l)
    (hne : 2 * (l - 1 / 2) * (l + 3 / 2) ≠ 0)
    (hne1 : 2 * n ^ 5 * (l - 1 / 2) * l * (l + 1 / 2) * (l + 1) * (l + 3 / 2) ≠ 0) :
    (3 * zz * zz ^ 3 / (n ^ 3 * l * (l + 1 / 2) * (l + 1)) - zz ^ 2 / n ^ 2 * zz ^ 2 / (n ^ 3 * (l + 1 / 2))) / (2 * (l - 1 / 2) * (l + 3 / 2)) = zz ^ 4 * (3 * n ^ 2 - l * (l + 1)) / (2 * n ^ 5 * (l - 1 / 2) * l * (l + 1 / 2) * (l + 1) * (l + 3 / 2)) := by
  field_simp

end CorePolarisationConfigurationMixingInA
